import Mathlib

/-!
# Dividing a fixed linewidth metrology time between wafers and sites

The mean linewidth of a lot of Z wafers is estimated by averaging readings at x sites on each of y wafers. Whole-wafer shifts have variance A; site deviations, including measurement error, have variance B. All have zero mean and are uncorrelated. Loading and aligning a wafer takes time P, and measuring a site takes time Q. The average has variance A/y + B/(yx), and the plan costs time y(P + xQ). Their product is least at x = n₀, where n₀² = PB/(QA). With r = x/n₀, the product exceeds its minimum by the fraction f(1 − f)(r − 1)²/r, where f is the share of time spent on sites at the optimum. In penalty_prefactor_eq_quarter_minus_square alone, x stands for f. All variables are positive real numbers.
-/

open Real

namespace DividingAFixedLinewidthMetrologyTime

/-- The variance of the average times the measuring time equals AP + BQ + xAQ + BP/x, which does not depend on the number y of measured wafers. -/
theorem variance_times_cost_independent_of_wafer_count (A B P Q x y : ℝ) (hA : 0 < A) (hB : 0 < B) (hP : 0 < P) (hQ : 0 < Q) (hx : 0 < x)
    (hy : 0 < y) :
    (A / y + B / (y * x)) * y * (P + x * Q) = A * P + B * Q + x * A * Q + B * P / x := by
  field_simp
  ring

/-- Going from x to x + 1 sites per wafer changes the product of variance and measuring time by AQ[1 − n₀²/(x(x + 1))], where n₀² = PB/(QA). -/
theorem variance_cost_product_change_on_adding_one_site (A B P Q x : ℝ) (hA : 0 < A) (hB : 0 < B) (hP : 0 < P) (hQ : 0 < Q) (hx : 0 < x) :
    (A + B / (x + 1)) * (P + (x + 1) * Q) - (A + B / x) * (P + x * Q) = A * Q * (1 - P * B / (Q * A) / (x * (x + 1))) := by
  field_simp
  ring

/-- The factor (r − 1)²/r in the penalty for measuring r times the optimal number of sites per wafer is unchanged when r is replaced by 1/r. -/
theorem penalty_factor_invariant_under_reciprocal_ratio (r : ℝ) (hr : 0 < r) :
    (1 / r - 1) ^ 2 / (1 / r) = (r - 1) ^ 2 / r := by
  field_simp
  ring

/-- With x here the share of time spent on sites at the optimum, the prefactor x(1 − x) of the penalty equals 1/4 minus the square of x − 1/2. -/
theorem penalty_prefactor_eq_quarter_minus_square (x : ℝ) (hx : 0 < x) :
    x * (1 - x) = 1 / 4 - (x - 1 / 2) ^ 2 := by
  ring

/-- In the difference between the measured average and the true average over all Z wafers, the y measured wafers each have weight 1/y − 1/Z and the Z − y others each have weight −1/Z. The squares of these weights add up to 1/y − 1/Z. -/
theorem sum_of_squared_wafer_weights_in_finite_lot (y Z : ℝ) (hy : 0 < y) (hZ : 0 < Z) :
    y * (1 / y - 1 / Z) ^ 2 + (Z - y) / Z ^ 2 = 1 / y - 1 / Z := by
  field_simp
  ring

end DividingAFixedLinewidthMetrologyTime
